import Mathlib

/-!
# Carbon dioxide hydration by a zinc cyclen catalyst

A zinc hydroxide complex of cyclen reversibly binds dissolved CO₂ as a bicarbonate complex, which releases bicarbonate in an irreversible second step. Uncatalysed hydration is left out, and the free CO₂ concentration s is constant. The total catalyst concentration is ct, and t is the time after mixing, with no bicarbonate complex present at the start. The rate constants are ka for binding (second order), kb for the release of CO₂ and kc for the release of bicarbonate (both first order, water included in kc). The saturation constant is kk = (kb + kc)/ka, and bound is the concentration of the bicarbonate complex at time t.

For the temperature dependence, th is the gas constant times the temperature. The constants ka, kb and kc follow the Arrhenius law with constant prefactors p1, p2, p3 and molar activation energies e1, e2, e3; q2 and q3 are the values of kb and kc at th.
-/

open Real

namespace CarbonDioxideHydrationByAZinc

/-- The time derivative of the given concentration of the bicarbonate complex equals its rate of formation by binding minus its rate of loss by the release of CO₂ and of bicarbonate. -/
theorem bicarbonate_complex_satisfies_rate_equation (ka kb kc s ct t kk bound : ℝ) (hka : 0 < ka) (hkb : 0 < kb) (hkc : 0 < kc) (hs : 0 < s)
    (hct : 0 < ct) (ht : 0 < t) (ekk : kk = (kb + kc) / ka)
    (ebound : bound = ct * s / (kk + s) * (1 - exp ((-ka) * (s + kk) * t))) :
    deriv (fun t ↦ ct * s / ((kb + kc) / ka + s) * (1 - exp ((-ka) * (s + (kb + kc) / ka) * t))) t = ka * s * (ct - bound) - (kb + kc) * bound := by
  subst ebound ekk
  have hder : HasDerivAt (fun t ↦ ct * s / ((kb + kc) / ka + s) * (1 - exp ((-ka) * (s + (kb + kc) / ka) * t))) _ t :=
    (((hasDerivAt_id' _).const_mul ((-ka) * (s + (kb + kc) / ka))).exp.const_sub 1).const_mul (ct * s / ((kb + kc) / ka + s))
  rw [hder.deriv]
  field_simp
  ring

/-- The given expression for the concentration of the bicarbonate complex is zero at the time of mixing. -/
theorem bicarbonate_complex_initially_zero (ka kb kc s ct : ℝ) (hka : 0 < ka) (hkb : 0 < kb) (hkc : 0 < kc) (hs : 0 < s)
    (hct : 0 < ct) :
    ct * s / ((kb + kc) / ka + s) * (1 - exp ((-ka) * (s + (kb + kc) / ka) * 0)) = 0 := by
  norm_num

/-- When the concentration of the bicarbonate complex is ct·s/(kk + s), its rate of formation equals its total rate of loss. -/
theorem formation_balances_loss_at_steady_concentration (ka kb kc s ct kk : ℝ) (hka : 0 < ka) (hkb : 0 < kb) (hkc : 0 < kc) (hs : 0 < s)
    (hct : 0 < ct) (ekk : kk = (kb + kc) / ka) :
    ka * s * (ct - ct * s / (kk + s)) = (kb + kc) * ct * s / (kk + s) := by
  subst ekk
  field_simp
  ring

/-- The binding rate constant minus the ratio kc/kk equals the binding rate constant times the fraction kb/(kb + kc). -/
theorem binding_rate_constant_minus_kc_div_saturation_constant (ka kb kc kk : ℝ) (hka : 0 < ka) (hkb : 0 < kb) (hkc : 0 < kc)
    (ekk : kk = (kb + kc) / ka) :
    ka - kc / kk = ka * kb / (kb + kc) := by
  subst ekk
  field_simp
  ring

/-- The apparent activation energy of kc/kk, written as ka·kc/(kb + kc), is the activation energy of binding plus a weighted difference between the activation energies of bicarbonate release and CO₂ release. The weight is the fraction q2/(q2 + q3). -/
theorem apparent_activation_energy_of_kc_div_saturation_constant (p1 p2 p3 e1 e2 e3 th q2 q3 : ℝ) (hp1 : 0 < p1) (hp2 : 0 < p2) (hp3 : 0 < p3)
    (he1 : 0 < e1) (he2 : 0 < e2) (he3 : 0 < e3) (hth : 0 < th)
    (eq2 : q2 = p2 * exp ((-e2) / th)) (eq3 : q3 = p3 * exp ((-e3) / th)) :
    th ^ 2 * deriv (fun th ↦ log (p1 * exp ((-e1) / th) * (p3 * exp ((-e3) / th)) / (p2 * exp ((-e2) / th) + p3 * exp ((-e3) / th)))) th = e1 + q2 / (q2 + q3) * (e3 - e2) := by
  subst eq3 eq2
  have hder : HasDerivAt (fun th ↦ log (p1 * exp ((-e1) / th) * (p3 * exp ((-e3) / th)) / (p2 * exp ((-e2) / th) + p3 * exp ((-e3) / th)))) _ th :=
    (((((hasDerivAt_const _ (-e1)).fun_div (hasDerivAt_id' _) (by positivity)).exp.const_mul p1).fun_mul (((hasDerivAt_const _ (-e3)).fun_div (hasDerivAt_id' _) (by positivity)).exp.const_mul p3)).fun_div ((((hasDerivAt_const _ (-e2)).fun_div (hasDerivAt_id' _) (by positivity)).exp.const_mul p2).fun_add (((hasDerivAt_const _ (-e3)).fun_div (hasDerivAt_id' _) (by positivity)).exp.const_mul p3)) (by positivity)).log (by positivity)
  rw [hder.deriv]
  field_simp
  ring

end CarbonDioxideHydrationByAZinc
